import Mathlib

/-!
# Effect of metal thickness on the RC product of a wire in a parallel array

A wire of length ell, width w, thickness t and resistivity rho lies in a periodic array of identical parallel wires with edge-to-edge spacing s. A grounded plane lies a distance hg below the bottom faces, and an insulator of permittivity eps fills the surrounding space. The top face is flat, the current density is uniform, and capacitances follow the parallel-plate model. All wires have the same thickness, and only this thickness varies.

Rw = rho·ell/(w·t) is the resistance of the wire, Cg = eps·w·ell/hg its capacitance to ground, and Cc = 2·eps·t·ell/s its coupling capacitance to both neighbours together. Unless stated otherwise, the neighbours are held at constant potentials, and the RC product is P = Rw·(Cg + Cc). The intended thickness is tz.
-/

open Real

namespace EffectOfMetalThicknessOnThe

/-- The derivative of ln(RC) with respect to ln t is −Cg/(Cg + Cc), the negative of the ground capacitance's share in the total capacitance. -/
theorem log_deriv_rc_eq_neg_ground_share (rho ell w t hg s eps Cc Cg : ℝ) (hrho : 0 < rho) (hell : 0 < ell) (hw : 0 < w)
    (ht : 0 < t) (hhg : 0 < hg) (hs : 0 < s) (heps : 0 < eps)
    (eCc : Cc = 2 * eps * t * ell / s) (eCg : Cg = eps * w * ell / hg) :
    t * deriv (fun t ↦ log (rho * ell / (w * t) * (eps * w * ell / hg + 2 * eps * t * ell / s))) t = (-Cg) / (Cg + Cc) := by
  subst eCg eCc
  have hder : HasDerivAt (fun t ↦ log (rho * ell / (w * t) * (eps * w * ell / hg + 2 * eps * t * ell / s))) _ t :=
    (((hasDerivAt_const _ (rho * ell)).fun_div ((hasDerivAt_id' _).const_mul w) (by positivity)).fun_mul (((((hasDerivAt_id' _).const_mul (2 * eps)).mul_const ell).div_const s).const_add (eps * w * ell / hg))).log (by positivity)
  rw [hder.deriv]
  field_simp
  ring

/-- In terms of the dimensions alone, the derivative of ln(RC) with respect to ln t is −w·s/(w·s + 2·t·hg). -/
theorem log_deriv_rc_eq_geometric_form (rho ell w t hg s eps : ℝ) (hrho : 0 < rho) (hell : 0 < ell) (hw : 0 < w) (ht : 0 < t)
    (hhg : 0 < hg) (hs : 0 < s) (heps : 0 < eps) :
    t * deriv (fun t ↦ log (rho * ell / (w * t) * (eps * w * ell / hg + 2 * eps * t * ell / s))) t = (-w) * s / (w * s + 2 * t * hg) := by
  have hder : HasDerivAt (fun t ↦ log (rho * ell / (w * t) * (eps * w * ell / hg + 2 * eps * t * ell / s))) _ t :=
    (((hasDerivAt_const _ (rho * ell)).fun_div ((hasDerivAt_id' _).const_mul w) (by positivity)).fun_mul (((((hasDerivAt_id' _).const_mul (2 * eps)).mul_const ell).div_const s).const_add (eps * w * ell / hg))).log (by positivity)
  rw [hder.deriv]
  field_simp
  ring

/-- The derivative of −Cg/(Cg + Cc) with respect to ln t is Cg·Cc/(Cg + Cc)². -/
theorem deriv_of_rc_sensitivity_wrt_log_thickness (ell w t hg s eps Cc Cg : ℝ) (hell : 0 < ell) (hw : 0 < w) (ht : 0 < t) (hhg : 0 < hg)
    (hs : 0 < s) (heps : 0 < eps) (eCc : Cc = 2 * eps * t * ell / s)
    (eCg : Cg = eps * w * ell / hg) :
    t * deriv (fun t ↦ (-(eps * w * ell / hg)) / (eps * w * ell / hg + 2 * eps * t * ell / s)) t = Cg * Cc / (Cg + Cc) ^ 2 := by
  subst eCg eCc
  have hder : HasDerivAt (fun t ↦ (-(eps * w * ell / hg)) / (eps * w * ell / hg + 2 * eps * t * ell / s)) _ t :=
    (hasDerivAt_const _ (-(eps * w * ell / hg))).fun_div (((((hasDerivAt_id' _).const_mul (2 * eps)).mul_const ell).div_const s).const_add (eps * w * ell / hg)) (by positivity)
  rw [hder.deriv]
  ring

/-- When both neighbours switch oppositely to the wire, so that the coupling capacitance counts twice, the derivative of ln(RC) with respect to ln t is −Cg/(Cg + 2·Cc). -/
theorem log_deriv_rc_with_opposite_switching_neighbours (rho ell w t hg s eps Cc Cg : ℝ) (hrho : 0 < rho) (hell : 0 < ell) (hw : 0 < w)
    (ht : 0 < t) (hhg : 0 < hg) (hs : 0 < s) (heps : 0 < eps)
    (eCc : Cc = 2 * eps * t * ell / s) (eCg : Cg = eps * w * ell / hg) :
    t * deriv (fun t ↦ log (rho * ell / (w * t) * (eps * w * ell / hg + 2 * (2 * eps * t * ell / s)))) t = (-Cg) / (Cg + 2 * Cc) := by
  subst eCg eCc
  have hder : HasDerivAt (fun t ↦ log (rho * ell / (w * t) * (eps * w * ell / hg + 2 * (2 * eps * t * ell / s)))) _ t :=
    (((hasDerivAt_const _ (rho * ell)).fun_div ((hasDerivAt_id' _).const_mul w) (by positivity)).fun_mul ((((((hasDerivAt_id' _).const_mul (2 * eps)).mul_const ell).div_const s).const_mul 2).const_add (eps * w * ell / hg))).log (by positivity)
  rw [hder.deriv]
  field_simp
  ring

/-- When the thickness changes from tz to t, the relative change in the RC product equals the ground capacitance's share in the total capacitance at thickness tz, multiplied by tz/t − 1. -/
theorem relative_rc_change_for_finite_thickness_change (rho ell w t tz hg s eps Cc Cg Rw P : ℝ) (hrho : 0 < rho) (hell : 0 < ell) (hw : 0 < w)
    (ht : 0 < t) (htz : 0 < tz) (hhg : 0 < hg) (hs : 0 < s) (heps : 0 < eps)
    (eCc : Cc = 2 * eps * t * ell / s) (eCg : Cg = eps * w * ell / hg)
    (eRw : Rw = rho * ell / (w * t)) (eP : P = Rw * (Cg + Cc)) :
    P / (rho * ell / (w * tz) * (eps * w * ell / hg + 2 * eps * tz * ell / s)) - 1 = eps * w * ell / hg / (eps * w * ell / hg + 2 * eps * tz * ell / s) * (tz / t - 1) := by
  subst eP eRw eCg eCc
  field_simp
  ring

end EffectOfMetalThicknessOnThe
